import Mathlib

/-!
# Screening in the local energy of a two-electron ion: mean and variance

Two nonrelativistic electrons in a spin singlet are bound to a fixed point nucleus of charge z (26 for Fe²⁴⁺), in hartree atomic units. The trial function is Ψ = exp(−(z − s)(r₁ + r₂)), where s is the screening constant, z − s > 0 is the orbital exponent, and r₁, r₂ are the electron–nucleus distances. With r₁₂ the distance between the electrons, the local energy is HΨ/Ψ = −(z − s)² − s(1/r₁ + 1/r₂) + 1/r₁₂.

Its mean E and variance σ² over the normalised Ψ², and the derivative of σ² at fixed z, are taken as given:

E = −(z − s)² − 2s(z − s) + 5(z − s)/8,
σ² = (z − s)²(53/192 − s/2 + 2s²),
dσ²/ds = −(z − s)[8s² − (4z + 3/2)s + z/2 + 53/96].

The theorems are algebraic identities for these expressions.
-/

open Real

namespace ScreeningInTheLocalEnergyOf

/-- For positive z and s, the mean energy −(z − s)² − 2s(z − s) + 5(z − s)/8 equals −(z − 5/16)² + (s − 5/16)². -/
theorem mean_energy_completed_square (z s : ℝ) (hz : 0 < z) (hs : 0 < s) :
    (-(z - s) ^ 2) - 2 * s * (z - s) + 5 * (z - s) / 8 = (-(z - 5 / 16) ^ 2) + (s - 5 / 16) ^ 2 := by
  ring

/-- For positive z, the expression for the variance of the local energy at the screening constant s = 5/16 equals (121/384)(z − 5/16)². -/
theorem variance_at_screening_five_sixteenths (z : ℝ) (hz : 0 < z) :
    (z - 5 / 16) ^ 2 * (53 / 192 - 5 / 16 / 2 + 2 * (5 / 16) ^ 2) = 121 / 384 * (z - 5 / 16) ^ 2 := by
  ring

/-- For positive z, the quadratic factor 8s² − (4z + 3/2)s + z/2 + 53/96 in dσ²/ds has discriminant 16z² − 4z − 185/12. -/
theorem discriminant_of_quadratic_in_variance_derivative (z : ℝ) (hz : 0 < z) :
    (4 * z + 3 / 2) ^ 2 - 32 * (z / 2 + 53 / 96) = 16 * z ^ 2 - 4 * z - 185 / 12 := by
  ring

end ScreeningInTheLocalEnergyOf
